import Mathlib

/-!
# Thickness ratio of two layers growing together by diffusion

Two adjacent layers with thicknesses u1 and u2 grow together, limited by diffusion. The flux through layer 1 is p/u1 and that through layer 2 is q/u2, with constant transport constants p and q. The growth rates are taken as a11·p/u1 − a12·q/u2 for layer 1 and −a21·p/u1 + a22·q/u2 for layer 2. The coefficients a11, a12, a21 and a22 are positive constants, and dd = a11·a22 − a12·a21 is positive, so a22 = (a12·a21 + dd)/a11. The time elapsed from the moment considered is ee.

In parabolic growth both thicknesses are proportional to the square root of time. Their constant ratio, layer 1 to layer 2, is y, and it is linked to the transport constants by p/q = y·(a12 + a22·y)/(a11 + a21·y).
-/

open Real

namespace ThicknessRatioOfTwoLayersGrowing

/-- If both thicknesses advance linearly in time at their current growth rates, the initial rate of change of their ratio r = u1/u2 is −(a22·q·r² + (a12·q − a21·p)·r − a11·p)/(u1·u2). -/
theorem deriv_thickness_ratio_at_current_growth_rates (a11 a12 a21 dd p q u1 u2 : ℝ) (ha11 : 0 < a11) (ha12 : 0 < a12) (ha21 : 0 < a21)
    (hdd : 0 < dd) (hp : 0 < p) (hq : 0 < q) (hu1 : 0 < u1) (hu2 : 0 < u2)
    (hne : u2 + ((-a21) * p / u1 + (a12 * a21 + dd) / a11 * q / u2) * 0 ≠ 0) :
    deriv (fun ee ↦ (u1 + (a11 * p / u1 - a12 * q / u2) * ee) / (u2 + ((-a21) * p / u1 + (a12 * a21 + dd) / a11 * q / u2) * ee)) 0 = (-((a12 * a21 + dd) / a11 * q * (u1 / u2) ^ 2 + (a12 * q - a21 * p) * (u1 / u2) - a11 * p)) / (u1 * u2) := by
  have hder : HasDerivAt (fun ee ↦ (u1 + (a11 * p / u1 - a12 * q / u2) * ee) / (u2 + ((-a21) * p / u1 + (a12 * a21 + dd) / a11 * q / u2) * ee)) _ 0 :=
    (((hasDerivAt_id' _).const_mul (a11 * p / u1 - a12 * q / u2)).const_add u1).fun_div (((hasDerivAt_id' _).const_mul ((-a21) * p / u1 + (a12 * a21 + dd) / a11 * q / u2)).const_add u2) (by positivity)
  rw [hder.deriv]
  field_simp
  ring

/-- The derivative of the transport constant ratio p/q, as a function of the thickness ratio y in parabolic growth, is (a11·a12 + 2·a11·a22·y + a21·a22·y²)/(a11 + a21·y)². -/
theorem deriv_transport_ratio_wrt_thickness_ratio (a11 a12 a21 dd y a22 : ℝ) (ha11 : 0 < a11) (ha12 : 0 < a12) (ha21 : 0 < a21)
    (hdd : 0 < dd) (hy : 0 < y) (ea22 : a22 = (a12 * a21 + dd) / a11) :
    deriv (fun y ↦ y * (a12 + (a12 * a21 + dd) / a11 * y) / (a11 + a21 * y)) y = (a11 * a12 + 2 * a11 * a22 * y + a21 * a22 * y ^ 2) / (a11 + a21 * y) ^ 2 := by
  subst ea22
  have hder : HasDerivAt (fun y ↦ y * (a12 + (a12 * a21 + dd) / a11 * y) / (a11 + a21 * y)) _ y :=
    ((hasDerivAt_id' _).fun_mul (((hasDerivAt_id' _).const_mul ((a12 * a21 + dd) / a11)).const_add a12)).fun_div (((hasDerivAt_id' _).const_mul a21).const_add a11) (by positivity)
  rw [hder.deriv]
  ring

end ThicknessRatioOfTwoLayersGrowing
